import Mathlib

/-!
# Fermi level of diamond in equilibrium with the oxygen–water couple

Hydrogen-terminated diamond carries a water film in contact with humid air. Its electrons are in equilibrium with the couple O₂ + 4 H⁺ + 4 e⁻ ⇌ 2 H₂O in the film. EF is the Fermi level, th the thermal energy kT, and aH the proton activity in the film's interior. fw is the electrostatic energy qφ_w of a proton there, with q the elementary charge and φ_w the film's potential. mO and mW are the chemical potentials of O₂ and H₂O, and mH is the standard chemical potential of the proton, all per particle. P is the decimal logarithm of the oxygen pressure relative to a reference pressure. Where P appears, oxygen is an ideal gas with chemical potential th · P · log 10, counted from its value at the reference pressure. log is the natural logarithm. All quantities except EF are assumed positive.
-/

open Real

namespace FermiLevelOfDiamondInEquilibrium

/-- If the Fermi level is EF = (2 mW − mO)/4 − mH − th · log aH − fw, the (electro)chemical potentials of one O₂, four protons and four electrons add up to the chemical potential of two water molecules. -/
theorem fermi_level_satisfies_oxygen_water_equilibrium (th aH fw mO mW mH EF : ℝ) (hth : 0 < th) (haH : 0 < aH) (hfw : 0 < fw) (hmO : 0 < mO)
    (hmW : 0 < mW) (hmH : 0 < mH) (eEF : EF = (2 * mW - mO) / 4 - mH - th * log aH - fw) :
    mO + 4 * (mH + th * log aH + fw) + 4 * EF = 2 * mW := by
  subst eEF
  ring

/-- With temperature, proton activity, film potential and the chemical potential of water held fixed, the derivative of the Fermi level with respect to the decimal logarithm of the oxygen pressure is −kT ln 10 / 4. -/
theorem deriv_fermi_level_log_oxygen_pressure (th aH fw mW mH P : ℝ) (hth : 0 < th) (haH : 0 < aH) (hfw : 0 < fw) (hmW : 0 < mW)
    (hmH : 0 < mH) (hP : 0 < P) :
    deriv (fun P ↦ (2 * mW - th * P * log 10) / 4 - mH - th * log aH - fw) P = (-th) * log 10 / 4 := by
  have hder : HasDerivAt (fun P ↦ (2 * mW - th * P * log 10) / 4 - mH - th * log aH - fw) _ P :=
    (((((((hasDerivAt_id' _).const_mul th).mul_const (log 10)).const_sub (2 * mW)).div_const 4).sub_const mH).sub_const (th * log aH)).sub_const fw
  rw [hder.deriv]
  ring

end FermiLevelOfDiamondInEquilibrium
